import Mathlib

/-!
# Collinear quantisation of a two-electron ion: action law and first order in 1/Z

Two electrons move on opposite sides of an infinitely heavy nucleus of charge Z (Li⁺: Z = 3), in atomic units. As premises, the asymmetric-stretch half orbit has action S = 2πs/√(−E), and its semiclassical quantisation gives levels E = −s²/ν². To leading order in the repulsion, s = Z − g₀/2 and ν = N + (2k + 1)√(BC)/Z, with shell number N and bending quantum number k. Here g₀ is the time average of a/r₁₂ on the collinear orbit (a: Kepler semi-major axis, r₁₂: electron separation). Bending adds Bb² + Cχ² to this average, where b is one electron's angular momentum over its principal action and χ the major axes' departure from opposition.

In the theorems, ep = −E, sa = s, x = 1/Z, ga = g₀, qa = √(BC), Na = N and ka = k.
-/

open Real

namespace CollinearQuantisationOfATwoElectron

/-- For positive ep = −E and sa, minus the derivative of the action S = 2π·sa/√ep with respect to ep equals S/(2·ep). That is, dS/dE = S/(−2E). -/
theorem action_energy_derivative_eq_action_div_twice_binding_energy (ep sa : ℝ) (hep : 0 < ep) (hsa : 0 < sa) :
    -deriv (fun ep ↦ 2 * π * sa / √ep) ep = 2 * π * sa / √ep / (2 * ep) := by
  have hder : HasDerivAt (fun ep ↦ 2 * π * sa / √ep) _ ep :=
    (hasDerivAt_const _ (2 * π * sa)).fun_div ((hasDerivAt_id' _).sqrt (by positivity)) (by positivity)
  rw [hder.deriv]
  rw [Real.sq_sqrt (by positivity)]
  ring

/-- For positive ga, qa, Na and ka, the scaled level E/Z² = −(1 − ga·x/2)²/(Na + (2·ka + 1)·qa·x)² has derivative ga/Na² + 2(2·ka + 1)·qa/Na³ with respect to x = 1/Z at x = 0. The first term is the mean repulsion and the second the bending contribution. -/
theorem scaled_level_first_order_coefficient_in_inverse_charge (ga qa Na ka : ℝ) (hga : 0 < ga) (hqa : 0 < qa) (hNa : 0 < Na) (hka : 0 < ka)
    (hne : (Na + (2 * ka + 1) * qa * 0) ^ 2 ≠ 0) :
    deriv (fun x ↦ (-(1 - ga * x / 2) ^ 2) / (Na + (2 * ka + 1) * qa * x) ^ 2) 0 = ga / Na ^ 2 + 2 * (2 * ka + 1) * qa / Na ^ 3 := by
  have hder : HasDerivAt (fun x ↦ (-(1 - ga * x / 2) ^ 2) / (Na + (2 * ka + 1) * qa * x) ^ 2) _ 0 :=
    (((((hasDerivAt_id' _).const_mul ga).div_const 2).const_sub 1).fun_pow 2).fun_neg.fun_div ((((hasDerivAt_id' _).const_mul ((2 * ka + 1) * qa)).const_add Na).fun_pow 2) (by positivity)
  rw [hder.deriv]
  field_simp
  ring

end CollinearQuantisationOfATwoElectron
